import Mathlib

/-!
# Break-even atom survival in fluorine etching of silicon

Fluorine gas made up of F and F₂ removes an amorphous silicon film. Both species have Maxwell velocities at the same temperature T. The survival is the fraction of fluorine nuclei present as free atoms. The yields a (per F impact) and b (per F₂ impact) are the mean numbers of film atoms removed, taken as independent of the survival. F and F₂ remove equal amounts at the break-even survival 1/(1 + 2√2·a/b).

Ha and Hb are the total removal rates per film area at the survivals ya and yb. All rates are in units of n·√(k_B·T/(2πm)), with n the number density of fluorine nuclei and m the mass of an F atom. H0 and H1 are the rates for all fluorine as F₂ and all fluorine as atoms, calculated from the two readings. q is the yield ratio a/b, and Yq is the break-even survival at q.
-/

open Real

namespace BreakEvenAtomSurvivalInFluorine

/-- With H0 and H1 calculated from the removal rates at two different survivals, H0/(H0 + H1) equals the break-even survival 1/(1 + 2√2·a/b). -/
theorem break_even_survival_from_two_removal_rates (a b ya yb Ha Hb H0 H1 : ℝ) (ha : 0 < a) (hb : 0 < b) (hya : 0 < ya) (hyb : 0 < yb)
    (hne : yb - ya ≠ 0) (hne1 : H0 + H1 ≠ 0) (eHa : Ha = b / (2 * √2) * (1 - ya) + a * ya)
    (eHb : Hb = b / (2 * √2) * (1 - yb) + a * yb)
    (eH0 : H0 = (yb * Ha - ya * Hb) / (yb - ya)) (eH1 : H1 = H0 + (Hb - Ha) / (yb - ya)) :
    H0 / (H0 + H1) = 1 / (1 + 2 * √2 * a / b) := by
  subst eH1 eH0 eHb eHa
  grind

/-- The derivative of the break-even survival with respect to the yield ratio q, multiplied by q and divided by the break-even survival Yq, equals −(1 − Yq). -/
theorem relative_sensitivity_of_break_even_survival_to_yield_ratio (q Yq : ℝ) (hq : 0 < q) (eYq : Yq = 1 / (1 + 2 * √2 * q)) :
    q * deriv (fun q ↦ 1 / (1 + 2 * √2 * q)) q / Yq = -(1 - Yq) := by
  subst eYq
  have hder : HasDerivAt (fun q ↦ 1 / (1 + 2 * √2 * q)) _ q :=
    (hasDerivAt_const _ 1).fun_div (((hasDerivAt_id' _).const_mul (2 * √2)).const_add 1) (by positivity)
  rw [hder.deriv]
  field_simp
  ring

end BreakEvenAtomSurvivalInFluorine
